import Mathlib

/-!
# Gate capacitors in a stack of field-effect transistors

Identical linear FETs are stacked in series, each with transconductance g_m and gate-source capacitance C_gs; other device capacitances, output conductance and parasitic resistances are neglected. FET 1 has its source grounded and delivers a fixed current amplitude I. The gate of each higher FET k is connected to ground, for signals, through a capacitor C_k alone. At frequencies far below g_m/(2πC_gs), equal drain-to-source voltage amplitudes V require C_k/C_gs = 1/(u − 1), where u = (k − 1) g_m V/I and u > 1.

In the theorem on the swing of FET 1, k = 2, so u = g_m V/I. There z is the relative error of the capacitor at gate 2, whose actual value is C_2(1 + z), and (1 + (u − 1)/(1 + z))/u is the resulting drain-to-source voltage amplitude of FET 1 divided by V.
-/

open Real

namespace GateCapacitorsInAStackOf

/-- The two-term form 1/u + 1/u² of the capacitance ratio C_k/C_gs falls short of the full value 1/(u − 1) by the fraction 1/u² of that full value. -/
theorem two_term_capacitance_relative_shortfall (u : ℝ) (hu : 0 < u) :
    1 - (1 / u + 1 / u ^ 2) * (u - 1) = 1 / u ^ 2 := by
  field_simp
  ring

/-- The derivative of the FET 1 voltage amplitude, in units of V, with respect to the relative error z of the capacitor at gate 2 is −(u − 1)/u at z = 0. -/
theorem deriv_fet1_swing_wrt_capacitor_error (u : ℝ) (hu : 0 < u) :
    deriv (fun z ↦ (1 + (u - 1) / (1 + z)) / u) 0 = (-(u - 1)) / u := by
  have hder : HasDerivAt (fun z ↦ (1 + (u - 1) / (1 + z)) / u) _ 0 :=
    (((hasDerivAt_const _ (u - 1)).fun_div ((hasDerivAt_id' _).const_add 1) (by positivity)).const_add 1).div_const u
  rw [hder.deriv]
  ring

end GateCapacitorsInAStackOf
